import Mathlib

/-!
# Four-beam interference: dependence of the intensity pattern on the beam phases

Four coherent scalar plane waves of unit amplitude interfere on a wafer. They have transverse wave vectors (q,0), (−q,0), (0,q), (0,−q), a common normal component, and phases α₁, α₂, α₃, α₄. Intensity is the squared modulus of the summed field, in units of one beam's intensity.

In the theorems without cs, α₁=α₂=α₃=0, a4 is α₄, x and y are the wafer coordinates multiplied by q, and Ifour is the intensity.

In the theorems with cs, the intensity is taken as 4(cos²x + cos²y + 2·cs·cos x·cos y). Here x and y are the scaled coordinates plus (α₁−α₂)/2 and (α₃−α₄)/2, respectively, and Jt is the intensity at (x,y). The coefficient cs is cos φ, assumed positive, where φ=(α₃+α₄−α₁−α₂)/2 is the mean phase of the second beam pair relative to the first.
-/

open Real

namespace FourBeamInterferenceDependenceOfThe

/-- For beam phases (0, 0, 0, a4), the squared real part plus the squared imaginary part of the summed field equals (2 cos x + cos y + cos(a4 − y))² + (sin y + sin(a4 − y))². -/
theorem intensity_with_phase_in_fourth_beam (x y a4 Ifour : ℝ)
    (eIfour : Ifour = (2 * cos x + cos y + cos (a4 - y)) ^ 2 + (sin y + sin (a4 - y)) ^ 2) :
    (cos (x + 0) + cos ((-x) + 0) + cos (y + 0) + cos ((-y) + a4)) ^ 2 + (sin (x + 0) + sin ((-x) + 0) + sin (y + 0) + sin ((-y) + a4)) ^ 2 = Ifour := by
  subst eIfour
  simp
  ring

/-- When the fourth beam also has phase 0, the intensity is 4(cos x + cos y)². -/
theorem intensity_with_all_phases_zero (x y : ℝ) :
    (2 * cos x + cos y + cos (0 - y)) ^ 2 + (sin y + sin (0 - y)) ^ 2 = 4 * (cos x + cos y) ^ 2 := by
  simp
  ring

/-- When the fourth beam has phase π, a half-wave delay, the intensity is 4(cos²x + sin²y). -/
theorem intensity_with_half_wave_delay (x y : ℝ) :
    (2 * cos x + cos y + cos (π - y)) ^ 2 + (sin y + sin (π - y)) ^ 2 = 4 * ((cos x) ^ 2 + (sin y) ^ 2) := by
  simp
  ring

/-- Shifting both x and y by π leaves the intensity unchanged. -/
theorem intensity_invariant_under_diagonal_shift (x y cs Jt : ℝ) (hcs : 0 < cs)
    (eJt : Jt = 4 * ((cos x) ^ 2 + (cos y) ^ 2 + 2 * cs * cos x * cos y)) :
    4 * ((cos (x + π)) ^ 2 + (cos (y + π)) ^ 2 + 2 * cs * cos (x + π) * cos (y + π)) = Jt := by
  subst eJt
  norm_num

/-- Shifting x alone by π reverses the sign of the interference term between the two beam pairs and leaves the other terms unchanged. -/
theorem axial_shift_flips_cross_term (x y cs : ℝ) (hcs : 0 < cs) :
    4 * ((cos (x + π)) ^ 2 + (cos y) ^ 2 + 2 * cs * cos (x + π) * cos y) = 4 * ((cos x) ^ 2 + (cos y) ^ 2 - 2 * cs * cos x * cos y) := by
  simp
  ring

/-- At (x, y) = (0, 0) the intensity is 8(1 + cs). -/
theorem intensity_at_origin (cs : ℝ) (hcs : 0 < cs) :
    4 * ((cos 0) ^ 2 + (cos 0) ^ 2 + 2 * cs * cos 0 * cos 0) = 8 * (1 + cs) := by
  simp
  ring

/-- At (x, y) = (π, 0) the intensity is 8(1 − cs). -/
theorem intensity_at_pi_zero (cs : ℝ) (hcs : 0 < cs) :
    4 * ((cos π) ^ 2 + (cos 0) ^ 2 + 2 * cs * cos π * cos 0) = 8 * (1 - cs) := by
  simp
  ring

end FourBeamInterferenceDependenceOfThe
